import Mathlib

/-!
# Landau theory of a metamagnet and the upper critical dimension of a Lifshitz point

A uniaxial antiferromagnet in a uniform field has staggered magnetisation x and Landau energy density t·x²/2 + u·x⁴/4 + v·x⁶/6, with t = (T−Tc)/Tc; below the transition, tau = −t. A change μ of the uniform magnetisation adds μ²/(2·chiu) + lam·μ·x², with uniform susceptibility chiu and coupling lam; this is minimal at μ = −lam·chiu·x². In the first theorem u is the bare quartic coefficient; in the second it is the effective one, after eliminating μ. The mean-field minimum has x² = (Dd−u)/(2v), where Dd = √(u²+4·v·tau).

At a Lifshitz point in d dimensions, the gradient energy is quartic in the wave vector along mm directions, so the inverse correlation volume scales as tau to the power (d−mm)/2 + mm/4. The upper critical dimension is where this power equals 2, the mean-field exponent of the ordering energy for u > 0.
-/

open Real

namespace LandauTheoryOfAMetamagnetAnd

/-- Substituting μ = −lam·chiu·x² into μ²/(2·chiu) + lam·μ·x² + u·x⁴/4 gives a purely quartic term in which the bare coefficient u is replaced by u − 2·lam²·chiu. -/
theorem eliminating_uniform_magnetisation_lowers_quartic_coefficient (x u lam chiu : ℝ) (hx : 0 < x) (hu : 0 < u) (hlam : 0 < lam) (hchiu : 0 < chiu) :
    ((-lam) * chiu * x ^ 2) ^ 2 / (2 * chiu) + lam * ((-lam) * chiu * x ^ 2) * x ^ 2 + u * x ^ 4 / 4 = (u - 2 * lam ^ 2 * chiu) * x ^ 4 / 4 := by
  field_simp
  ring

/-- For positive u, v and tau, the derivative with respect to tau of the squared mean-field ordered moment (√(u² + 4·v·tau) − u)/(2v) equals 1/Dd. -/
theorem deriv_squared_ordered_moment_wrt_tau (tau u v Dd : ℝ) (htau : 0 < tau) (hu : 0 < u) (hv : 0 < v)
    (eDd : Dd = √(u ^ 2 + 4 * v * tau)) :
    deriv (fun tau ↦ (√(u ^ 2 + 4 * v * tau) - u) / (2 * v)) tau = 1 / Dd := by
  subst eDd
  have hder : HasDerivAt (fun tau ↦ (√(u ^ 2 + 4 * v * tau) - u) / (2 * v)) _ tau :=
    (((((hasDerivAt_id' _).const_mul (4 * v)).const_add (u ^ 2)).sqrt (by positivity)).sub_const u).div_const (2 * v)
  rw [hder.deriv]
  field_simp
  ring

/-- In dimension d = 4 + mm/2, the exponent (d − mm)/2 + mm/4 of the inverse correlation volume at a Lifshitz point equals 2, as the condition for the upper critical dimension requires. -/
theorem lifshitz_inverse_correlation_volume_exponent_eq_two (mm : ℝ) (hmm : 0 < mm) :
    (4 + mm / 2 - mm) / 2 + mm / 4 = 2 := by
  ring

end LandauTheoryOfAMetamagnetAnd
